import Mathlib

/-!
# Chamber pressure after a step in gas flow

A pumped chamber of volume Vx holds a well-mixed ideal gas at constant, uniform temperature. No reaction or adsorption changes the amount of gas. At time zero, when the pressure is Px, the molar inflow is stepped to a new constant value. Qx is the throughput after the step, i.e. the new molar inflow times the gas constant and the gas temperature. Sx is the effective pumping speed after the step, the constant volume of chamber gas removed per unit time. The time since the step is t, and Pt is the pressure at time t, given by the exponential formula Qx/Sx + (Px − Qx/Sx)·exp(−Sx·t/Vx).
-/

open Real

namespace ChamberPressureAfterAStepIn

/-- At any time t > 0, the exponential pressure formula satisfies the gas balance: volume times the time derivative of the pressure equals throughput minus pumping speed times pressure. -/
theorem exponential_pressure_satisfies_gas_balance (t Vx Sx Qx Px Pt : ℝ) (ht : 0 < t) (hVx : 0 < Vx) (hSx : 0 < Sx) (hQx : 0 < Qx)
    (hPx : 0 < Px) (ePt : Pt = Qx / Sx + (Px - Qx / Sx) * exp ((-Sx) * t / Vx)) :
    Vx * deriv (fun t ↦ Qx / Sx + (Px - Qx / Sx) * exp ((-Sx) * t / Vx)) t = Qx - Sx * Pt := by
  subst ePt
  have hder : HasDerivAt (fun t ↦ Qx / Sx + (Px - Qx / Sx) * exp ((-Sx) * t / Vx)) _ t :=
    ((((hasDerivAt_id' _).const_mul (-Sx)).div_const Vx).exp.const_mul (Px - Qx / Sx)).const_add (Qx / Sx)
  rw [hder.deriv]
  field_simp
  ring

/-- At time zero, the exponential pressure formula gives the starting pressure Px. -/
theorem exponential_pressure_at_time_zero (Vx Sx Qx Px : ℝ) (hVx : 0 < Vx) (hSx : 0 < Sx) (hQx : 0 < Qx) (hPx : 0 < Px) :
    Qx / Sx + (Px - Qx / Sx) * exp ((-Sx) * 0 / Vx) = Px := by
  norm_num

end ChamberPressureAfterAStepIn
